import Mathlib

/-!
# Shear-assisted delamination of a tensile film from an edge debond

An elastic film on a rigid substrate has thickness h, initial tensile stress s and plane-strain modulus Ep = E/(1−ν²). With x the distance from its free edge, it is debonded for 0<x<L, where it stays flat and slides without friction. A pad applies uniform traction t toward the bonded part.

Membrane equilibrium gives the strip's displacement u(x) = (s·h·(L−x)+t·(L²−x²)/2)/(Ep·h); ws is the strain energy change per unit area from the bonded state, excluding the pad pressure's work. A rigid bond carries the force Ps = s·h+t·L per unit edge length at the front x=L. With interface toughness Gam, Griffith's criterion gives the critical debond length Lc = (√(2·Ep·h·Gam)−s·h)/t.

For an elastic bond of stiffness ks per unit area, ell = √(Ep·h/ks) is the load-transfer length, uL the displacement at the front, and Gk the energy release rate.
-/

open Real

namespace ShearAssistedDelaminationOfATensile

/-- For the sliding displacement u(x), the membrane force s·h + Ep·h·du/dx equals −t·x. -/
theorem membrane_force_in_debonded_strip (x L s h t Ep : ℝ) (hx : 0 < x) (hL : 0 < L) (hs : 0 < s) (hh : 0 < h) (ht : 0 < t)
    (hEp : 0 < Ep) :
    s * h + Ep * h * deriv (fun x ↦ (s * h * (L - x) + t * (L ^ 2 - x ^ 2) / 2) / (Ep * h)) x = (-t) * x := by
  have hder : HasDerivAt (fun x ↦ (s * h * (L - x) + t * (L ^ 2 - x ^ 2) / 2) / (Ep * h)) _ x :=
    ((((hasDerivAt_id' _).const_sub L).const_mul (s * h)).fun_add (((((hasDerivAt_id' _).fun_pow 2).const_sub (L ^ 2)).const_mul t).div_const 2)).div_const (Ep * h)
  rw [hder.deriv]
  field_simp
  ring

/-- For the sliding displacement u(x), the strain energy change per unit area ws = s·h·du/dx + Ep·h·(du/dx)²/2 equals ((t·x)² − (s·h)²)/(2·Ep·h). -/
theorem strain_energy_change_per_area_in_debonded_strip (x L s h t Ep ws : ℝ) (hx : 0 < x) (hL : 0 < L) (hs : 0 < s) (hh : 0 < h) (ht : 0 < t)
    (hEp : 0 < Ep)
    (ews : ws = s * h * deriv (fun x ↦ (s * h * (L - x) + t * (L ^ 2 - x ^ 2) / 2) / (Ep * h)) x + Ep * h * (deriv (fun x ↦ (s * h * (L - x) + t * (L ^ 2 - x ^ 2) / 2) / (Ep * h)) x) ^ 2 / 2) :
    ws = ((t * x) ^ 2 - (s * h) ^ 2) / (2 * Ep * h) := by
  subst ews
  have hder : HasDerivAt (fun x ↦ (s * h * (L - x) + t * (L ^ 2 - x ^ 2) / 2) / (Ep * h)) _ x :=
    ((((hasDerivAt_id' _).const_sub L).const_mul (s * h)).fun_add (((((hasDerivAt_id' _).fun_pow 2).const_sub (L ^ 2)).const_mul t).div_const 2)).div_const (Ep * h)
  rw [hder.deriv]
  field_simp
  ring

/-- Given ks = Ep·h/ell², Ps = s·h + t·L and the front displacement uL = ell·(Ps + t·ell)/(Ep·h), the bond's energy per unit area at the front, ks·uL²/2, equals Gk = (s·h + t·(L + ell))²/(2·Ep·h). -/
theorem elastic_bond_energy_at_front_eq_release_rate (L s h t Ep ell Gk ks Ps uL : ℝ) (hL : 0 < L) (hs : 0 < s) (hh : 0 < h) (ht : 0 < t)
    (hEp : 0 < Ep) (hell : 0 < ell) (eGk : Gk = (s * h + t * (L + ell)) ^ 2 / (2 * Ep * h))
    (eks : ks = Ep * h / ell ^ 2) (ePs : Ps = s * h + t * L)
    (euL : uL = ell * (Ps + t * ell) / (Ep * h)) :
    ks * uL ^ 2 / 2 = Gk := by
  subst euL ePs eks eGk
  field_simp
  ring

/-- At fixed thickness, modulus, toughness and traction, the critical debond length varies with the film stress according to s·dLc/ds = −s·h/t. -/
theorem critical_length_sensitivity_to_stress (s h t Ep Gam : ℝ) (hs : 0 < s) (hh : 0 < h) (ht : 0 < t) (hEp : 0 < Ep) (hGam : 0 < Gam) :
    s * deriv (fun s ↦ (√(2 * Ep * h * Gam) - s * h) / t) s = (-s) * h / t := by
  have hder : HasDerivAt (fun s ↦ (√(2 * Ep * h * Gam) - s * h) / t) _ s :=
    (((hasDerivAt_id' _).mul_const h).const_sub (√(2 * Ep * h * Gam))).div_const t
  rw [hder.deriv]
  ring

end ShearAssistedDelaminationOfATensile
